import Mathlib

/-!
# Decay rate of the mean load per asperity on a polishing pad without conditioning

A wafer is polished under constant load without pad conditioning; t is the time since the last conditioning. Pad asperities act as independent springs of stiffness k and carry the whole load. Their initial heights are exponentially distributed with height scale s. A touching asperity loses height at a rate equal to the wear constant cw times its compression. The mean load per contact, f, starts at k·s.

Wrongly holding the wafer at a fixed height gives f = k·s·exp(−cw·t) with an unchanged contact count, which contradicts the constant load. Letting the wafer settle as the tips wear multiplies the contact count by 1 + cw·t and gives f = k·s/(1 + cw·t). The theorems take these two expressions as given and compute their derivatives with respect to t, for positive s, k, cw and t.
-/

open Real

namespace DecayRateOfTheMeanLoad

/-- The mean load per contact f = k·s·exp(−cw·t), which comes from the wrong assumption of a fixed wafer height, has the time derivative df/dt = −cw·k·s·exp(−cw·t), that is, −cw·f. -/
theorem fixed_wafer_mean_load_rate_linear_in_load (s k cw t : ℝ) (hs : 0 < s) (hk : 0 < k) (hcw : 0 < cw) (ht : 0 < t) :
    deriv (fun t ↦ k * s * exp ((-cw) * t)) t = (-cw) * k * s * exp ((-cw) * t) := by
  have hder : HasDerivAt (fun t ↦ k * s * exp ((-cw) * t)) _ t :=
    ((hasDerivAt_id' _).const_mul (-cw)).exp.const_mul (k * s)
  rw [hder.deriv]
  ring

/-- The mean load per contact under a settling wafer, f = k·s/(1 + cw·t), has the time derivative df/dt = −cw·f²/(k·s). -/
theorem settling_wafer_mean_load_rate_quadratic_in_load (s k cw t : ℝ) (hs : 0 < s) (hk : 0 < k) (hcw : 0 < cw) (ht : 0 < t) :
    deriv (fun t ↦ k * s / (1 + cw * t)) t = (-cw) * (k * s / (1 + cw * t)) ^ 2 / (k * s) := by
  have hder : HasDerivAt (fun t ↦ k * s / (1 + cw * t)) _ t :=
    (hasDerivAt_const _ (k * s)).fun_div (((hasDerivAt_id' _).const_mul cw).const_add 1) (by positivity)
  rw [hder.deriv]
  field_simp
  ring

end DecayRateOfTheMeanLoad
